import Mathlib

/-!
# Normal field and induced charge on an electron sheet beneath a charged tip

A point tip carries the charge −q, with q > 0, at height d > 0 above an infinite two-dimensional electron sheet. The coordinate z is normal to the sheet, which lies at z = 0, and x > 0 is the in-plane distance from the point beneath the tip. One permittivity ep > 0 fills all space (the absolute permittivity, in SI units).

The sheet is assumed to screen ideally: the tip and the induced charge together leave its potential unchanged. The change of potential then vanishes below the sheet, and above it equals the potential of the tip plus that of an image charge +q at z = −d. By Gauss's law, the induced charge per area is −ep times the z-derivative of this potential at z = 0. The theorems evaluate derivatives with respect to z at z = 0, with x fixed.
-/

open Real

namespace NormalFieldAndInducedChargeOn

/-- The normal component of the bare tip field at the sheet, that is, minus the z-derivative of the potential of the charge −q at z = 0, equals q·d / (4π·ep·(x² + d²)^(3/2)). -/
theorem bare_tip_normal_field_at_sheet (x d q ep : ℝ) (hx : 0 < x) (hd : 0 < d) (hq : 0 < q) (hep : 0 < ep)
    (hne : 4 * π * ep * √(x ^ 2 + (0 - d) ^ 2) ≠ 0) :
    -deriv (fun z ↦ (-q) / (4 * π * ep * √(x ^ 2 + (z - d) ^ 2))) 0 = q * d / (4 * π * ep * (√(x ^ 2 + d ^ 2)) ^ 3) := by
  have hder : HasDerivAt (fun z ↦ (-q) / (4 * π * ep * √(x ^ 2 + (z - d) ^ 2))) _ 0 :=
    (hasDerivAt_const _ (-q)).fun_div ((((((hasDerivAt_id' _).sub_const d).fun_pow 2).const_add (x ^ 2)).sqrt (by positivity)).const_mul (4 * π * ep)) (by positivity)
  rw [hder.deriv]
  field_simp
  ring

/-- For the potential of the tip and its image charge, −ep times the z-derivative at z = 0, which is the charge per area induced on the sheet, equals q·d / (2π·(x² + d²)^(3/2)). -/
theorem induced_charge_density_from_image_potential (x d q ep : ℝ) (hx : 0 < x) (hd : 0 < d) (hq : 0 < q) (hep : 0 < ep)
    (hne : √(x ^ 2 + (0 - d) ^ 2) ≠ 0) (hne1 : √(x ^ 2 + (0 + d) ^ 2) ≠ 0) :
    (-ep) * deriv (fun z ↦ (-q) / (4 * π * ep) * (1 / √(x ^ 2 + (z - d) ^ 2) - 1 / √(x ^ 2 + (z + d) ^ 2))) 0 = q * d / (2 * π * (√(x ^ 2 + d ^ 2)) ^ 3) := by
  have hder : HasDerivAt (fun z ↦ (-q) / (4 * π * ep) * (1 / √(x ^ 2 + (z - d) ^ 2) - 1 / √(x ^ 2 + (z + d) ^ 2))) _ 0 :=
    (((hasDerivAt_const _ 1).fun_div (((((hasDerivAt_id' _).sub_const d).fun_pow 2).const_add (x ^ 2)).sqrt (by positivity)) (by positivity)).fun_sub ((hasDerivAt_const _ 1).fun_div (((((hasDerivAt_id' _).add_const d).fun_pow 2).const_add (x ^ 2)).sqrt (by positivity)) (by positivity))).const_mul ((-q) / (4 * π * ep))
  rw [hder.deriv]
  field_simp
  ring

end NormalFieldAndInducedChargeOn
